import Mathlib

/-!
# Ion energy per retained atom in a film growing under resputtering

Ions of energy Es strike a growing film under steady, uniform fluxes. Each removes on average Ys atoms (a constant) and adds none. Rs is the ion flux divided by the flux of sticking atoms. For Rs·Ys < 1, the retained fraction is 1−Rs·Ys and the ion energy per retained atom is ε = Rs·Es/(1−Rs·Ys); es is a chosen value of ε.

For SiO₂ under O₂⁺ ions, each silicon atom counts as three atoms, so Ys = 3·ys, where ys is the mean number of silicon atoms removed per ion. In a column model, SiO₂ units and ions arrive as independent Poisson processes, and each ion removes the top unit, if any, with probability ys. With xs = Rs·Ys ≠ 1, reaching height N from the bare substrate takes on average N/(1−xs) − xs·(1−xs^N)/(1−xs)² silicon arrivals. The theorems take these expressions as given.
-/

open Real

namespace IonEnergyPerRetainedAtomIn

/-- At fixed Es and Ys, and for Rs·Ys ≠ 1, the derivative of ε = Rs·Es/(1−Rs·Ys) with respect to the arrival ratio Rs is Es/(1−Rs·Ys)². -/
theorem deriv_energy_per_retained_atom_wrt_arrival_ratio (Rs Es Ys : ℝ) (hRs : 0 < Rs) (hEs : 0 < Es) (hYs : 0 < Ys) (hne : 1 - Rs * Ys ≠ 0)
    (hne1 : (1 - Rs * Ys) ^ 2 ≠ 0) :
    deriv (fun Rs ↦ Rs * Es / (1 - Rs * Ys)) Rs = Es / (1 - Rs * Ys) ^ 2 := by
  have hder : HasDerivAt (fun Rs ↦ Rs * Es / (1 - Rs * Ys)) _ Rs :=
    ((hasDerivAt_id' _).mul_const Es).fun_div (((hasDerivAt_id' _).mul_const Ys).const_sub 1) hne
  rw [hder.deriv]
  ring

/-- At the arrival ratio Rs = es/(Es + es·Ys), the retained fraction 1−Rs·Ys equals 1/(1 + es/(Es/Ys)), where Es/Ys is the ion energy spent per atom removed. -/
theorem retained_fraction_at_chosen_energy (Es Ys es : ℝ) (hEs : 0 < Es) (hYs : 0 < Ys) (hes : 0 < es) :
    1 - es / (Es + es * Ys) * Ys = 1 / (1 + es / (Es / Ys)) := by
  field_simp
  ring

/-- At fixed Es and Ys, and for Rs·Ys ≠ 1, the relative sensitivity Rs·(∂ε/∂Rs)/ε equals 1/(1−Rs·Ys). For a growing film this is the reciprocal of the retained fraction. -/
theorem log_sensitivity_eq_inverse_retained_fraction (Rs Es Ys : ℝ) (hRs : 0 < Rs) (hEs : 0 < Es) (hYs : 0 < Ys)
    (hne : Rs * Es / (1 - Rs * Ys) ≠ 0) (hne1 : 1 - Rs * Ys ≠ 0) :
    Rs * deriv (fun Rs ↦ Rs * Es / (1 - Rs * Ys)) Rs / (Rs * Es / (1 - Rs * Ys)) = 1 / (1 - Rs * Ys) := by
  have hder : HasDerivAt (fun Rs ↦ Rs * Es / (1 - Rs * Ys)) _ Rs :=
    ((hasDerivAt_id' _).mul_const Es).fun_div (((hasDerivAt_id' _).mul_const Ys).const_sub 1) hne1
  rw [hder.deriv]
  field_simp
  ring

/-- At the arrival ratio Rs = 1/(3 + Ys), where the O₂⁺ beam brings just the oxygen that the retained SiO₂ needs, the ion energy per retained atom equals Es/3. -/
theorem energy_per_retained_atom_eq_third_of_ion_energy_at_oxygen_balance (Es Ys : ℝ) (hEs : 0 < Es) (hYs : 0 < Ys) (hne : 1 - 1 / (3 + Ys) * Ys ≠ 0) :
    1 / (3 + Ys) * Es / (1 - 1 / (3 + Ys) * Ys) = Es / 3 := by
  field_simp
  ring

/-- For N = 2 and positive xs ≠ 1, the column model's expression for the mean number of silicon arrivals needed to reach height N simplifies to 2 + xs. -/
theorem mean_silicon_arrivals_to_reach_height_two (xs : ℝ) (hxs : 0 < xs) (hne : 1 - xs ≠ 0) (hne1 : (1 - xs) ^ 2 ≠ 0) :
    2 / (1 - xs) - xs * (1 - xs ^ 2) / (1 - xs) ^ 2 = 2 + xs := by
  field_simp
  ring

/-- In a growing column, take the mean ion energy per atom to be Rs·Es·(1−ys) on a surviving unit and Rs·Es·(1−ys) + Es/3 on a removed unit, with 3·Rs·ys/(1−3·Rs·ys) removed units per surviving one. The two contributions, so weighted, add up to Rs·Es/(1−3·Rs·ys), the ion energy per retained atom for Ys = 3·ys. -/
theorem energies_on_surviving_and_removed_units_sum_to_total (Rs Es ys : ℝ) (hRs : 0 < Rs) (hEs : 0 < Es) (hys : 0 < ys) (hne : 1 - 3 * Rs * ys ≠ 0) :
    Rs * Es * (1 - ys) + 3 * Rs * ys / (1 - 3 * Rs * ys) * (Rs * Es * (1 - ys) + Es / 3) = Rs * Es / (1 - 3 * Rs * ys) := by
  grind

end IonEnergyPerRetainedAtomIn
